import Mathlib

/-!
# Elastic image fields of hydrogen in niobium

Niobium is modelled as an isotropic, homogeneous, linear elastic medium with bulk modulus Ks and shear modulus Gs, and each dissolved hydrogen atom as a centre of dilatation. For one such defect at the centre of a sphere of radius Rs, the radial displacement at distance r from the centre is C0/r² plus an image term linear in r. C0 is the strength of the defect's own displacement field. The coefficient of the linear term is bs = 4·Gs·C0/(3·Ks·Rs³) for a free surface and bcl for a clamped one. With the free surface, us is the total radial displacement and srr the radial stress at r. The factor gs is 1 + 4·Gs/(3·Ks). For many identical, uniformly distributed defects, ns is their number per undeformed volume and dVs the volume each adds to a free body.
-/

open Real

namespace ElasticImageFieldsOfHydrogenIn

/-- For the displacement C0/r² + bs·r, the isotropic elastic law gives the radial stress −4·Gs·C0/r³ + 3·Ks·bs. -/
theorem radial_stress_of_defect_in_free_sphere (C0 r Rs Ks Gs bs us srr : ℝ) (hC0 : 0 < C0) (hr : 0 < r) (hRs : 0 < Rs) (hKs : 0 < Ks)
    (hGs : 0 < Gs) (ebs : bs = 4 * Gs * C0 / (3 * Ks * Rs ^ 3))
    (eus : us = C0 / r ^ 2 + bs * r)
    (esrr : srr = (Ks + 4 * Gs / 3) * deriv (fun r ↦ C0 / r ^ 2 + 4 * Gs * C0 / (3 * Ks * Rs ^ 3) * r) r + 2 * (Ks - 2 * Gs / 3) * us / r) :
    srr = (-4) * Gs * C0 / r ^ 3 + 3 * Ks * bs := by
  subst esrr eus ebs
  have hder : HasDerivAt (fun r ↦ C0 / r ^ 2 + 4 * Gs * C0 / (3 * Ks * Rs ^ 3) * r) _ r :=
    ((hasDerivAt_const _ C0).fun_div ((hasDerivAt_id' _).fun_pow 2) (by positivity)).fun_add ((hasDerivAt_id' _).const_mul (4 * Gs * C0 / (3 * Ks * Rs ^ 3)))
  rw [hder.deriv]
  field_simp
  ring

/-- With the image coefficient 4·Gs·C0/(3·Ks·Rs³), the radial stress is zero at the surface of the sphere. -/
theorem radial_stress_vanishes_at_free_surface (C0 Rs Ks Gs : ℝ) (hC0 : 0 < C0) (hRs : 0 < Rs) (hKs : 0 < Ks) (hGs : 0 < Gs) :
    (Ks + 4 * Gs / 3) * deriv (fun r ↦ C0 / r ^ 2 + 4 * Gs * C0 / (3 * Ks * Rs ^ 3) * r) Rs + 2 * (Ks - 2 * Gs / 3) * (C0 / Rs ^ 2 + 4 * Gs * C0 / (3 * Ks * Rs ^ 3) * Rs) / Rs = 0 := by
  have hder : HasDerivAt (fun r ↦ C0 / r ^ 2 + 4 * Gs * C0 / (3 * Ks * Rs ^ 3) * r) _ Rs :=
    ((hasDerivAt_const _ C0).fun_div ((hasDerivAt_id' _).fun_pow 2) (by positivity)).fun_add ((hasDerivAt_id' _).const_mul (4 * Gs * C0 / (3 * Ks * Rs ^ 3)))
  rw [hder.deriv]
  field_simp
  ring

/-- The surface area of the free sphere times the radial displacement there, which is the volume added to first order, equals 4π·C0·gs. -/
theorem free_sphere_volume_change_eq_flux_times_gamma (C0 Rs Ks Gs gs : ℝ) (hC0 : 0 < C0) (hRs : 0 < Rs) (hKs : 0 < Ks) (hGs : 0 < Gs)
    (egs : gs = 1 + 4 * Gs / (3 * Ks)) :
    4 * π * Rs ^ 2 * (C0 / Rs ^ 2 + 4 * Gs * C0 / (3 * Ks * Rs ^ 3) * Rs) = 4 * π * C0 * gs := by
  subst egs
  field_simp

/-- The image-field energy density −½·Ks·(1 − 1/gs)·(ns·dVs)² equals the sum of two terms in (Ks·ns·dVs)², a negative one divided by 2·Ks and a positive one divided by 2·(Ks + 4·Gs/3). -/
theorem image_energy_density_eq_difference_of_modulus_terms (Ks Gs ns dVs gs : ℝ) (hKs : 0 < Ks) (hGs : 0 < Gs) (hns : 0 < ns) (hdVs : 0 < dVs)
    (egs : gs = 1 + 4 * Gs / (3 * Ks)) :
    (-(Ks * ns * dVs) ^ 2) / (2 * Ks) + (Ks * ns * dVs) ^ 2 / (2 * (Ks + 4 * Gs / 3)) = (-(1 / 2)) * Ks * (1 - 1 / gs) * (ns * dVs) ^ 2 := by
  subst egs
  field_simp
  ring

/-- With the image coefficient bcl = −C0/Rs³, the radial displacement is zero at the surface of the sphere. -/
theorem displacement_vanishes_at_clamped_surface (C0 Rs bcl : ℝ) (hC0 : 0 < C0) (hRs : 0 < Rs) (ebcl : bcl = (-C0) / Rs ^ 3) :
    C0 / Rs ^ 2 + bcl * Rs = 0 := by
  subst ebcl
  field_simp
  ring

end ElasticImageFieldsOfHydrogenIn
